import Mathlib

/-!
# Level spacings and well depth of the Morse oscillator

A nonrotating diatomic molecule vibrates in a single Morse potential well, in the Born–Oppenheimer approximation. All energies are wavenumbers, and vibrational terms are measured from the minimum of the well. The term formula G(v) = ωₑ(v + 1/2) − ωₑxₑ(v + 1/2)² and the well depth Dₑ = ωₑ²/(4ωₑxₑ) are taken as given; the theorems are algebraic identities between these expressions.

The symbol w is the harmonic wavenumber ωₑ, Ks is the anharmonicity constant ωₑxₑ, v is the vibrational quantum number, and Gs is the term G(v). The symbol n is a numbering error: each band of an absorption progression is labelled v + n instead of v. Such labels leave Ks unchanged and turn w into the apparent value w + 2·n·Ks. The theorems treat w, Ks, v and n as positive real numbers.
-/

open Real

namespace LevelSpacingsAndWellDepthOf

/-- The spacing G(v + 1) − G(v) of neighbouring Morse levels equals ωₑ − 2ωₑxₑ(v + 1), the Birge–Sponer line. -/
theorem level_spacing_linear_in_quantum_number (Ks w v Gs : ℝ) (hKs : 0 < Ks) (hw : 0 < w) (hv : 0 < v)
    (eGs : Gs = w * (v + 1 / 2) - Ks * (v + 1 / 2) ^ 2) :
    w * (v + 3 / 2) - Ks * (v + 3 / 2) ^ 2 - Gs = w - 2 * Ks * (v + 1) := by
  subst eGs
  ring

/-- The binding energy Dₑ − G(v) of level v equals (ΔG + ωₑxₑ)²/(4ωₑxₑ), where ΔG = ωₑ − 2ωₑxₑ(v + 1) is the spacing to the next higher level. -/
theorem binding_energy_from_level_spacing (Ks w v Gs : ℝ) (hKs : 0 < Ks) (hw : 0 < w) (hv : 0 < v)
    (eGs : Gs = w * (v + 1 / 2) - Ks * (v + 1 / 2) ^ 2) :
    w ^ 2 / (4 * Ks) - Gs = (w - 2 * Ks * (v + 1) + Ks) ^ 2 / (4 * Ks) := by
  subst eGs
  field_simp
  ring

/-- The apparent well depth computed from ωₑ + 2nωₑxₑ, the harmonic wavenumber for band labels too high by n, equals Dₑ + nωₑ + n²ωₑxₑ. -/
theorem apparent_well_depth_under_shifted_numbering (Ks w n : ℝ) (hKs : 0 < Ks) (hw : 0 < w) (hn : 0 < n) :
    (w + 2 * n * Ks) ^ 2 / (4 * Ks) = w ^ 2 / (4 * Ks) + n * w + n ^ 2 * Ks := by
  field_simp
  ring

end LevelSpacingsAndWellDepthOf
